import Mathlib

/-!
# Electron in a parabolic quantum well in a tilted or parallel magnetic field

An electron (charge −e, mass m) moves freely in the xy plane, bound along z by the potential m·w0²·z²/2. A uniform magnetic field of magnitude Bs lies in the xz plane at angle th to the z axis. The vector potential has only the component A_y = Bs·x·cos(th) − Bs·z·sin(th). The cyclotron frequency is wc = e·Bs/m, with components wx = wc·sin(th) and wz = wc·cos(th). The canonical momentum along the y axis is hk = ħk_y; the theorems take hk and th positive. The variable named y is the shifted x coordinate, x − X, with X = −hk/(m·wz).

For a field parallel to the layer (th = π/2), Upar is the effective potential along z, zk = hk·wc/(m(w0² + wc²)) is its centre, and mys = m(1 + wc²/w0²) is the transverse mass, for in-plane motion perpendicular to the field.
-/

open Real

namespace ElectronInAParabolicQuantumWell

/-- The x component of the curl of the vector potential, −∂A_y/∂z, equals Bs·sin(th), the field component in the plane of the layer. -/
theorem curl_vector_potential_x_component (Bs x z th : ℝ) (hBs : 0 < Bs) (hth : 0 < th) :
    -deriv (fun z ↦ Bs * x * cos th - Bs * z * sin th) z = Bs * sin th := by
  have hder : HasDerivAt (fun z ↦ Bs * x * cos th - Bs * z * sin th) _ z :=
    (((hasDerivAt_id' _).const_mul Bs).mul_const (sin th)).const_sub (Bs * x * cos th)
  rw [hder.deriv]
  ring

/-- The z component of the curl of the vector potential, ∂A_y/∂x, equals Bs·cos(th), the field component normal to the layer. -/
theorem curl_vector_potential_z_component (Bs x z th : ℝ) (hBs : 0 < Bs) (hth : 0 < th) :
    deriv (fun x ↦ Bs * x * cos th - Bs * z * sin th) x = Bs * cos th := by
  have hder : HasDerivAt (fun x ↦ Bs * x * cos th - Bs * z * sin th) _ x :=
    (((hasDerivAt_id' _).const_mul Bs).mul_const (cos th)).sub_const (Bs * z * sin th)
  rw [hder.deriv]
  ring

/-- For wz ≠ 0, substituting x = y − hk/(m·wz) turns the kinetic term (hk + m·wz·x − m·wx·z)²/(2m) plus the well potential into m[(wz·y − wx·z)² + w0²·z²]/2. This quadratic form in the shifted coordinate y and in z does not contain hk. -/
theorem shift_gives_coupled_oscillator_potential (w0 wc m hk z y th wx wz : ℝ) (hw0 : 0 < w0) (hwc : 0 < wc) (hm : 0 < m) (hhk : 0 < hk)
    (hth : 0 < th) (hne : m * wz ≠ 0) (ewx : wx = wc * sin th) (ewz : wz = wc * cos th) :
    (hk + m * (wc * cos th) * (y - hk / (m * wz)) - m * (wc * sin th) * z) ^ 2 / (2 * m) + m * w0 ^ 2 * z ^ 2 / 2 = m * ((wz * y - wx * z) ^ 2 + w0 ^ 2 * z ^ 2) / 2 := by
  subst ewz ewx
  grind

/-- In a parallel field, the effective potential (hk − m·wc·z)²/(2m) + m·w0²·z²/2 equals an oscillator potential of squared frequency w0² + wc² centred at zk, plus the term hk²/(2·mys), which is independent of z. -/
theorem parallel_field_potential_is_shifted_oscillator (w0 wc m hk z Upar mys zk : ℝ) (hw0 : 0 < w0) (hwc : 0 < wc) (hm : 0 < m) (hhk : 0 < hk)
    (eUpar : Upar = (hk - m * wc * z) ^ 2 / (2 * m) + m * w0 ^ 2 * z ^ 2 / 2)
    (emys : mys = m * (1 + wc ^ 2 / w0 ^ 2)) (ezk : zk = hk * wc / (m * (w0 ^ 2 + wc ^ 2))) :
    Upar = m * (w0 ^ 2 + wc ^ 2) * (z - zk) ^ 2 / 2 + hk ^ 2 / (2 * mys) := by
  subst ezk emys eUpar
  field_simp
  ring

/-- In a parallel field, the velocity along the y axis evaluated at the centre zk, (hk − m·wc·zk)/m, equals hk/mys. -/
theorem velocity_at_centre_eq_momentum_over_transverse_mass (w0 wc m hk mys zk : ℝ) (hw0 : 0 < w0) (hwc : 0 < wc) (hm : 0 < m) (hhk : 0 < hk)
    (emys : mys = m * (1 + wc ^ 2 / w0 ^ 2)) (ezk : zk = hk * wc / (m * (w0 ^ 2 + wc ^ 2))) :
    (hk - m * wc * zk) / m = hk / mys := by
  subst ezk emys
  field_simp
  ring

/-- In a parallel field, the magnitude m·w0²·zk of the well's restoring force at the centre zk equals the magnitude m·wc·hk/mys of the Lorentz force at the velocity hk/mys. -/
theorem restoring_force_balances_lorentz_force (w0 wc m hk mys zk : ℝ) (hw0 : 0 < w0) (hwc : 0 < wc) (hm : 0 < m) (hhk : 0 < hk)
    (emys : mys = m * (1 + wc ^ 2 / w0 ^ 2)) (ezk : zk = hk * wc / (m * (w0 ^ 2 + wc ^ 2))) :
    m * w0 ^ 2 * zk = m * wc * hk / mys := by
  subst ezk emys
  field_simp

/-- In a parallel field, the kinetic energy of the mass m at the velocity hk/mys plus the well's potential energy at zk equals the kinetic energy of the transverse mass mys at the same velocity. -/
theorem kinetic_plus_well_energy_eq_transverse_mass_kinetic_energy (w0 wc m hk mys zk : ℝ) (hw0 : 0 < w0) (hwc : 0 < wc) (hm : 0 < m) (hhk : 0 < hk)
    (emys : mys = m * (1 + wc ^ 2 / w0 ^ 2)) (ezk : zk = hk * wc / (m * (w0 ^ 2 + wc ^ 2))) :
    m * (hk / mys) ^ 2 / 2 + m * w0 ^ 2 * zk ^ 2 / 2 = mys * (hk / mys) ^ 2 / 2 := by
  subst ezk emys
  field_simp

end ElectronInAParabolicQuantumWell
